import Mathlib

/-!
# Mean transit time of a Cu⁺ ion across a biased liner

An isolated Cu⁺ ion of charge q diffuses and drifts through a planar polymer liner of thickness L, from the inner face at the copper to the outer face at the silicon. The field is uniform, the diffusion coefficient D is constant, and the Einstein relation gives the mobility. The inner face reflects the ion and the outer face absorbs it.

The symbol u is qV/(k_B·T), where T is the temperature and V is the potential of the inner face minus that of the outer face; here u > 0. For an ion starting at the fraction s of the thickness from the inner face, the mean time to absorption, in units of L²/D, is θ(s) = (1 − s)/u − (e^(−us) − e^(−u))/u². The symbol f is the mean transit time from the inner to the outer face in the same units.
-/

open Real

namespace MeanTransitTimeOfACu

/-- The expression θ(s) for the mean time to absorption is zero at the outer face, s = 1. -/
theorem mean_time_zero_at_outer_face (u : ℝ) (hu : 0 < u) :
    (1 - 1) / u - (exp ((-u) * 1) - exp (-u)) / u ^ 2 = 0 := by
  ring

/-- At the inner face, s = 0, the expression θ(s) for the mean time to absorption equals f = 1/u − (1 − e^(−u))/u². -/
theorem mean_time_at_inner_face_eq_transit_time (u f : ℝ) (hu : 0 < u) (ef : f = 1 / u - (1 - exp (-u)) / u ^ 2) :
    (1 - 0) / u - (exp ((-u) * 0) - exp (-u)) / u ^ 2 = f := by
  subst ef
  norm_num

end MeanTransitTimeOfACu
